import Mathlib

/-!
# Error limit of cumulative helicity-dependent optical switching

Identical circularly polarised pulses write a granular FePt medium, modelled as independent two-state grains. The helicity selects the wanted magnetisation direction. In each pulse, an unwanted grain switches to the wanted state with probability a, and a wanted grain switches back with probability b. Both probabilities are the same for all grains and pulses, and no grain changes between pulses.

The error e is the expected fraction of grains in the unwanted state. One pulse changes it to (1 − a)·e + b·(1 − e). From the demagnetised start, e = 1/2, the first pulse therefore gives the error (1 − a + b)/2. The stationary error, which a pulse leaves unchanged, is b/(a + b). The theorems take these two expressions as given. The symbol ep denotes a target value for the stationary error.
-/

open Real

namespace ErrorLimitOfCumulativeHelicityDependent

/-- For positive switching probabilities a and b, the error after one pulse from the demagnetised start, (1 − a + b)/2, minus the stationary error b/(a + b) equals (a − b)(1 − a − b)/(2(a + b)). -/
theorem first_pulse_error_minus_stationary_error (a b : ℝ) (ha : 0 < a) (hb : 0 < b) :
    (1 - a + b) / 2 - b / (a + b) = (a - b) * (1 - a - b) / (2 * (a + b)) := by
  field_simp
  ring

/-- For positive a and ep and nonzero denominators, choosing the back-flip probability b = a·ep/(1 − ep) makes the stationary error b/(a + b) equal to the target ep. -/
theorem back_flip_probability_gives_target_stationary_error (a ep : ℝ) (ha : 0 < a) (hep : 0 < ep) (hne : a + a * ep / (1 - ep) ≠ 0)
    (hne1 : 1 - ep ≠ 0) :
    a * ep / (1 - ep) / (a + a * ep / (1 - ep)) = ep := by
  field_simp
  ring

end ErrorLimitOfCumulativeHelicityDependent
